import Mathlib

/-!
# Quasiparticle weight of the uniform electron gas and its linear high-density approximation

In a uniform electron gas at zero temperature, assumed a normal Fermi liquid, the quasiparticle weight is Z = 1/(1+lam), where lam = −∂Σ/∂ω is minus the frequency derivative of the self-energy at the Fermi surface. At high density lam ≃ c·r_s, with density parameter r_s and c > 0. In the theorems on weights, b = c·r_s, and Z is approximated by Z_lin = 1−b or Z₁ = 1/(1+b).

In three dimensions, with Σ to first order in the RPA-screened interaction, lam is an integral over z and a scaled imaginary frequency. Density enters it only through the factor s²/(z²+s·b)². Here z = q/(2k_F) is the momentum transfer over twice the Fermi momentum, s = α·r_s/π with α = (4/(9π))^(1/3), and b instead denotes the positive value of the dimensionless Lindhard function.
-/

open Real

namespace QuasiparticleWeightOfTheUniformElectron

/-- For b = c·r_s > 0 with b ≠ 1, the value of lam implied by the linear weight, 1/Z_lin − 1, equals b/(1 − b). -/
theorem slope_implied_by_linear_weight (b : ℝ) (hb : 0 < b) (hne : 1 - b ≠ 0) :
    1 / (1 - b) - 1 = b / (1 - b) := by
  field_simp
  ring

/-- For positive b = c·r_s and lam, the error Z − Z_lin is the sum of b²/(1 + b), from expanding the reciprocal, and (b − lam)/((1 + lam)(1 + b)), from replacing lam by b. -/
theorem linear_weight_error_split (b lam : ℝ) (hb : 0 < b) (hlam : 0 < lam) :
    1 / (1 + lam) - (1 - b) = b ^ 2 / (1 + b) + (b - lam) / ((1 + lam) * (1 + b)) := by
  field_simp
  ring

/-- For positive z, s and Lindhard value b, the derivative of the density factor s²/(z² + s·b)² with respect to s, at fixed z and b, is 2s·z²/(z² + s·b)³. -/
theorem derivative_of_density_factor (z s b : ℝ) (hz : 0 < z) (hs : 0 < s) (hb : 0 < b) :
    deriv (fun s ↦ s ^ 2 / (z ^ 2 + s * b) ^ 2) s = 2 * s * z ^ 2 / (z ^ 2 + s * b) ^ 3 := by
  have hder : HasDerivAt (fun s ↦ s ^ 2 / (z ^ 2 + s * b) ^ 2) _ s :=
    ((hasDerivAt_id' _).fun_pow 2).fun_div ((((hasDerivAt_id' _).mul_const b).const_add (z ^ 2)).fun_pow 2) (by positivity)
  rw [hder.deriv]
  field_simp
  ring

/-- For b = c·r_s > 0, the relative amount 1 − Z_lin/Z₁ by which the linear weight falls short of Z₁ = 1/(1 + b) equals b². -/
theorem relative_shortfall_of_linear_weight_from_reciprocal_form (b : ℝ) (hb : 0 < b) :
    1 - (1 - b) / (1 / (1 + b)) = b ^ 2 := by
  field_simp
  ring

end QuasiparticleWeightOfTheUniformElectron
